import Mathlib

/-!
# Stress relaxation in an ion-bombarded film and its sensitivity to three stress readings

An amorphous film on a rigid substrate expands and flows as a Newtonian liquid under ion bombardment, at fixed in-plane strain. Its biaxial stress σ (tension positive) obeys dσ/dx = −mm·am − mm·σ/(6·hm), where x is the fluence. The constants are the biaxial modulus mm, the free in-plane expansion per fluence am, and hm, shear viscosity times ion flux. The initial stress is si; sol is the relaxation curve's value at x.

Stress readings z0, z1, z2 belong to fluences 0, ΔΦ, 2ΔΦ, with zd = z0−z1 and zq = (z1−z2)/(z0−z1). They give the steady stress σ∞ = z0 − zd/(1−zq) and L = ln(1/zq), which is ΔΦ divided by the relaxation fluence 6·hm/mm. The theorems assume nonzero denominators and positive x, si, am, hm, mm, z0, z1, z2.
-/

open Real

namespace StressRelaxationInAnIonBombarded

/-- The relaxation curve σ(x) = −6·am·hm + (si + 6·am·hm)·exp(−mm·x/(6·hm)) satisfies dσ/dx = −mm·am − mm·σ/(6·hm) at positive fluence. -/
theorem relaxation_curve_solves_stress_equation (x si am hm mm sol : ℝ) (hx : 0 < x) (hsi : 0 < si) (ham : 0 < am) (hhm : 0 < hm)
    (hmm : 0 < mm)
    (esol : sol = (-6) * am * hm + (si + 6 * am * hm) * exp ((-mm) * x / (6 * hm))) :
    deriv (fun x ↦ (-6) * am * hm + (si + 6 * am * hm) * exp ((-mm) * x / (6 * hm))) x = (-mm) * am - mm * sol / (6 * hm) := by
  subst esol
  have hder : HasDerivAt (fun x ↦ (-6) * am * hm + (si + 6 * am * hm) * exp ((-mm) * x / (6 * hm))) _ x :=
    ((((hasDerivAt_id' _).const_mul (-mm)).div_const (6 * hm)).exp.const_mul (si + 6 * am * hm)).const_add ((-6) * am * hm)
  rw [hder.deriv]
  field_simp
  ring

/-- At zero fluence the relaxation curve equals the initial stress si. -/
theorem relaxation_curve_starts_at_initial_stress (si am hm mm : ℝ) (hsi : 0 < si) (ham : 0 < am) (hhm : 0 < hm) (hmm : 0 < mm) :
    (-6) * am * hm + (si + 6 * am * hm) * exp ((-mm) * 0 / (6 * hm)) = si := by
  norm_num

/-- For positive readings, the partial derivative of the inferred steady stress σ∞ with respect to the first reading z0 is zq²/(1 − zq)². -/
theorem steady_stress_deriv_first_reading (z0 z1 z2 zq : ℝ) (hz0 : 0 < z0) (hz1 : 0 < z1) (hz2 : 0 < z2) (hne : z0 - z1 ≠ 0)
    (hne1 : 1 - (z1 - z2) / (z0 - z1) ≠ 0) (hne2 : (1 - zq) ^ 2 ≠ 0)
    (ezq : zq = (z1 - z2) / (z0 - z1)) :
    deriv (fun z0 ↦ z0 - (z0 - z1) / (1 - (z1 - z2) / (z0 - z1))) z0 = zq ^ 2 / (1 - zq) ^ 2 := by
  subst ezq
  have hder : HasDerivAt (fun z0 ↦ z0 - (z0 - z1) / (1 - (z1 - z2) / (z0 - z1))) _ z0 :=
    (hasDerivAt_id' _).fun_sub (((hasDerivAt_id' _).sub_const z1).fun_div (((hasDerivAt_const _ (z1 - z2)).fun_div ((hasDerivAt_id' _).sub_const z1) hne).const_sub 1) hne1)
  rw [hder.deriv]
  grind

/-- For positive readings, the partial derivative of the inferred steady stress σ∞ with respect to the second reading z1 is −2·zq/(1 − zq)². -/
theorem steady_stress_deriv_second_reading (z0 z1 z2 zq : ℝ) (hz0 : 0 < z0) (hz1 : 0 < z1) (hz2 : 0 < z2) (hne : z0 - z1 ≠ 0)
    (hne1 : 1 - (z1 - z2) / (z0 - z1) ≠ 0) (hne2 : (1 - zq) ^ 2 ≠ 0)
    (ezq : zq = (z1 - z2) / (z0 - z1)) :
    deriv (fun z1 ↦ z0 - (z0 - z1) / (1 - (z1 - z2) / (z0 - z1))) z1 = (-2) * zq / (1 - zq) ^ 2 := by
  subst ezq
  have hder : HasDerivAt (fun z1 ↦ z0 - (z0 - z1) / (1 - (z1 - z2) / (z0 - z1))) _ z1 :=
    (((hasDerivAt_id' _).const_sub z0).fun_div ((((hasDerivAt_id' _).sub_const z2).fun_div ((hasDerivAt_id' _).const_sub z0) hne).const_sub 1) hne1).const_sub z0
  rw [hder.deriv]
  field_simp
  ring

/-- For positive readings, the partial derivative of the inferred steady stress σ∞ with respect to the third reading z2 is 1/(1 − zq)². -/
theorem steady_stress_deriv_third_reading (z0 z1 z2 zq : ℝ) (hz0 : 0 < z0) (hz1 : 0 < z1) (hz2 : 0 < z2) (hne : z0 - z1 ≠ 0)
    (hne1 : 1 - (z1 - z2) / (z0 - z1) ≠ 0) (hne2 : (1 - zq) ^ 2 ≠ 0)
    (ezq : zq = (z1 - z2) / (z0 - z1)) :
    deriv (fun z2 ↦ z0 - (z0 - z1) / (1 - (z1 - z2) / (z0 - z1))) z2 = 1 / (1 - zq) ^ 2 := by
  subst ezq
  have hder : HasDerivAt (fun z2 ↦ z0 - (z0 - z1) / (1 - (z1 - z2) / (z0 - z1))) _ z2 :=
    ((hasDerivAt_const _ (z0 - z1)).fun_div ((((hasDerivAt_id' _).const_sub z1).div_const (z0 - z1)).const_sub 1) hne1).const_sub z0
  rw [hder.deriv]
  field_simp
  ring

/-- For positive readings, the partial derivative of the logarithmic decrement L = ln(1/zq) with respect to the first reading z0 is 1/zd. -/
theorem log_decrement_deriv_first_reading (z0 z1 z2 zd : ℝ) (hz0 : 0 < z0) (hz1 : 0 < z1) (hz2 : 0 < z2)
    (hne : (z1 - z2) / (z0 - z1) ≠ 0) (hne1 : z0 - z1 ≠ 0) (hne2 : zd ≠ 0)
    (ezd : zd = z0 - z1) :
    deriv (fun z0 ↦ log (1 / ((z1 - z2) / (z0 - z1)))) z0 = 1 / zd := by
  subst ezd
  have hder : HasDerivAt (fun z0 ↦ log (1 / ((z1 - z2) / (z0 - z1)))) _ z0 :=
    ((hasDerivAt_const _ 1).fun_div ((hasDerivAt_const _ (z1 - z2)).fun_div ((hasDerivAt_id' _).sub_const z1) hne1) hne).log (by positivity)
  rw [hder.deriv]
  grind

/-- For positive readings, the partial derivative of the logarithmic decrement L = ln(1/zq) with respect to the second reading z1 is −(1 + zq)/(zq·zd). -/
theorem log_decrement_deriv_second_reading (z0 z1 z2 zd zq : ℝ) (hz0 : 0 < z0) (hz1 : 0 < z1) (hz2 : 0 < z2) (hne : z0 - z1 ≠ 0)
    (hne1 : (z1 - z2) / (z0 - z1) ≠ 0) (hne2 : zq * zd ≠ 0) (ezd : zd = z0 - z1)
    (ezq : zq = (z1 - z2) / (z0 - z1)) :
    deriv (fun z1 ↦ log (1 / ((z1 - z2) / (z0 - z1)))) z1 = (-(1 + zq)) / (zq * zd) := by
  subst ezq ezd
  have hder : HasDerivAt (fun z1 ↦ log (1 / ((z1 - z2) / (z0 - z1)))) _ z1 :=
    ((hasDerivAt_const _ 1).fun_div (((hasDerivAt_id' _).sub_const z2).fun_div ((hasDerivAt_id' _).const_sub z0) hne) hne1).log (by positivity)
  rw [hder.deriv]
  field_simp
  ring

/-- For positive readings, the partial derivative of the logarithmic decrement L = ln(1/zq) with respect to the third reading z2 is 1/(zq·zd). -/
theorem log_decrement_deriv_third_reading (z0 z1 z2 zd zq : ℝ) (hz0 : 0 < z0) (hz1 : 0 < z1) (hz2 : 0 < z2) (hne : z0 - z1 ≠ 0)
    (hne1 : (z1 - z2) / (z0 - z1) ≠ 0) (hne2 : zq * zd ≠ 0) (ezd : zd = z0 - z1)
    (ezq : zq = (z1 - z2) / (z0 - z1)) :
    deriv (fun z2 ↦ log (1 / ((z1 - z2) / (z0 - z1)))) z2 = 1 / (zq * zd) := by
  subst ezq ezd
  have hder : HasDerivAt (fun z2 ↦ log (1 / ((z1 - z2) / (z0 - z1)))) _ z2 :=
    ((hasDerivAt_const _ 1).fun_div (((hasDerivAt_id' _).const_sub z1).div_const (z0 - z1)) hne1).log (by positivity)
  rw [hder.deriv]
  field_simp
  ring

/-- For positive readings, the partial derivatives of the inferred steady stress σ∞ with respect to the three readings sum to one. -/
theorem steady_stress_derivs_sum_to_one (z0 z1 z2 : ℝ) (hz0 : 0 < z0) (hz1 : 0 < z1) (hz2 : 0 < z2)
    (hne : 1 - (z1 - z2) / (z0 - z1) ≠ 0) (hne1 : z0 - z1 ≠ 0) :
    deriv (fun z0 ↦ z0 - (z0 - z1) / (1 - (z1 - z2) / (z0 - z1))) z0 + deriv (fun z1 ↦ z0 - (z0 - z1) / (1 - (z1 - z2) / (z0 - z1))) z1 + deriv (fun z2 ↦ z0 - (z0 - z1) / (1 - (z1 - z2) / (z0 - z1))) z2 = 1 := by
  have hder1 : HasDerivAt (fun z0 ↦ z0 - (z0 - z1) / (1 - (z1 - z2) / (z0 - z1))) _ z0 :=
    (hasDerivAt_id' _).fun_sub (((hasDerivAt_id' _).sub_const z1).fun_div (((hasDerivAt_const _ (z1 - z2)).fun_div ((hasDerivAt_id' _).sub_const z1) hne1).const_sub 1) hne)
  have hder2 : HasDerivAt (fun z1 ↦ z0 - (z0 - z1) / (1 - (z1 - z2) / (z0 - z1))) _ z1 :=
    (((hasDerivAt_id' _).const_sub z0).fun_div ((((hasDerivAt_id' _).sub_const z2).fun_div ((hasDerivAt_id' _).const_sub z0) hne1).const_sub 1) hne).const_sub z0
  have hder3 : HasDerivAt (fun z2 ↦ z0 - (z0 - z1) / (1 - (z1 - z2) / (z0 - z1))) _ z2 :=
    ((hasDerivAt_const _ (z0 - z1)).fun_div ((((hasDerivAt_id' _).const_sub z1).div_const (z0 - z1)).const_sub 1) hne).const_sub z0
  rw [hder1.deriv, hder2.deriv, hder3.deriv]
  field_simp
  ring

end StressRelaxationInAnIonBombarded
